import Mathlib

/-!
# Interdiffusion and pore growth under pressure in a binary diffusion couple

Metals A and B, with equal atomic volumes Ω, interdiffuse by vacancies. Their intrinsic diffusivities are da and db, nb is the mole fraction of A, and gr is the derivative of that mole fraction with respect to position x, with x pointing towards the A-rich side. The lattice moves at velocity (da − db)·gr. Fluxes are divided by the number of lattice sites per volume.

Vacancies accumulate to a supersaturation S, the ratio of their site fraction to its equilibrium value at pressure P. The reduced pressure is pp = PΩ/(k_B·T), and ss is S − 1 at P = 0. The equilibrium site fraction is taken to fall as exp(−pp) while the vacancy excess stays fixed, so S = 1 + ss·exp(pp). An empty pore gains k_B·T·ln S per absorbed vacancy and costs work PΩ against the pressure, besides surface energy.
-/

open Real

namespace InterdiffusionAndPoreGrowthUnderPressure

/-- The intrinsic diffusion flux of A plus its transport by the moving lattice equals minus the interdiffusion coefficient times the gradient of the mole fraction of A. The interdiffusion coefficient is (1 − nb)·da + nb·db. -/
theorem lab_flux_eq_neg_interdiffusion_coeff_mul_gradient (da db nb gr : ℝ) (hda : 0 < da) (hdb : 0 < db) (hnb : 0 < nb) (hgr : 0 < gr) :
    (-da) * gr + nb * (da - db) * gr = (-((1 - nb) * da + nb * db)) * gr := by
  ring

/-- The derivative of ln S − pp with respect to the reduced pressure pp is −1/S. Here ln S − pp is the energy gain per vacancy absorbed by a pore, less the work against the pressure, in units of k_B·T and without the surface energy. -/
theorem deriv_log_supersaturation_sub_reduced_pressure (pp ss : ℝ) (hpp : 0 < pp) (hss : 0 < ss) :
    deriv (fun pp ↦ log (1 + ss * exp pp) - pp) pp = (-1) / (1 + ss * exp pp) := by
  have hder : HasDerivAt (fun pp ↦ log (1 + ss * exp pp) - pp) _ pp :=
    ((((hasDerivAt_id' _).exp.const_mul ss).const_add 1).log (by positivity)).fun_sub (hasDerivAt_id' _)
  rw [hder.deriv]
  field_simp
  ring

end InterdiffusionAndPoreGrowthUnderPressure
